import Mathlib

/-!
# Signal-to-noise ratio of a photon counter with dead time

Photons reach a counting diode as a Poisson process of true rate rr. Each count is followed by a fixed dead time dd, which lost arrivals do not extend. The exposure tt is long, and fluctuations are treated to leading order. Write x = rr·dd for the load and f = x/(1+x) for the fraction of time spent dead.

The following are premises. Intervals between counts are independent, with mean μ = dd + 1/rr and variance σ² = 1/rr². The count has mean N̄ = tt/μ = rr·tt/(1+x) and variance σ_N² = tt·σ²/μ³. A count n gives the rate estimate n/(tt − n·dd), count over live time. The signal-to-noise ratio S is rr over the estimate's standard deviation; for one diode without background, S² = rr·tt/(1+x), so ln S = log(rr·tt/(1+x))/2.

Where they appear, bb is a known background rate and mm the number of independent diodes sharing the light equally.
-/

open Real

namespace SignalToNoiseRatioOfA

/-- The count variance tt·σ²/μ³, with interval mean μ = dd + 1/rr and interval variance σ² = 1/rr², equals rr·tt/(1+x)³. -/
theorem count_variance_from_interval_statistics (rr dd tt : ℝ) (hrr : 0 < rr) (hdd : 0 < dd) (htt : 0 < tt) :
    tt * (1 / rr ^ 2) / (dd + 1 / rr) ^ 3 = rr * tt / (1 + rr * dd) ^ 3 := by
  field_simp
  ring

/-- The mean count N̄ divided by the corresponding live time tt − N̄·dd equals the true rate rr. -/
theorem rate_estimate_at_mean_count_eq_true_rate (rr dd tt : ℝ) (hrr : 0 < rr) (hdd : 0 < dd) (htt : 0 < tt)
    (hne : tt - rr * tt / (1 + rr * dd) * dd ≠ 0) :
    rr * tt / (1 + rr * dd) / (tt - rr * tt / (1 + rr * dd) * dd) = rr := by
  field_simp
  ring

/-- The squared relative fluctuation of the live time, dd²·σ_N²/(tt − N̄·dd)² with σ_N² = rr·tt/(1+x)³, equals f²/N̄. -/
theorem live_time_relative_variance (rr dd tt : ℝ) (hrr : 0 < rr) (hdd : 0 < dd) (htt : 0 < tt)
    (hne : (tt - dd * rr * tt / (1 + rr * dd)) ^ 2 ≠ 0) :
    dd ^ 2 * (rr * tt / (1 + rr * dd) ^ 3) / (tt - dd * rr * tt / (1 + rr * dd)) ^ 2 = (rr * dd / (1 + rr * dd)) ^ 2 / (rr * tt / (1 + rr * dd)) := by
  field_simp
  ring

/-- The derivative of the rate estimate n/(tt − n·dd) with respect to the count n, taken at n = N̄, equals (1+x)²/tt. -/
theorem rate_estimate_slope_at_mean_count (rr dd tt : ℝ) (hrr : 0 < rr) (hdd : 0 < dd) (htt : 0 < tt)
    (hne : tt - rr * tt / (1 + rr * dd) * dd ≠ 0) :
    deriv (fun n ↦ n / (tt - n * dd)) (rr * tt / (1 + rr * dd)) = (1 + rr * dd) ^ 2 / tt := by
  have hder : HasDerivAt (fun n ↦ n / (tt - n * dd)) _ (rr * tt / (1 + rr * dd)) :=
    (hasDerivAt_id' _).fun_div (((hasDerivAt_id' _).mul_const dd).const_sub tt) (by positivity)
  rw [hder.deriv]
  field_simp
  ring

/-- The squared derivative of the rate estimate with respect to n at n = N̄, times the count variance rr·tt/(1+x)³, equals rr·(1+x)/tt. -/
theorem linearised_variance_of_rate_estimate (rr dd tt : ℝ) (hrr : 0 < rr) (hdd : 0 < dd) (htt : 0 < tt)
    (hne : tt - rr * tt / (1 + rr * dd) * dd ≠ 0) :
    (deriv (fun n ↦ n / (tt - n * dd)) (rr * tt / (1 + rr * dd))) ^ 2 * rr * tt / (1 + rr * dd) ^ 3 = rr * (1 + rr * dd) / tt := by
  have hder : HasDerivAt (fun n ↦ n / (tt - n * dd)) _ (rr * tt / (1 + rr * dd)) :=
    (hasDerivAt_id' _).fun_div (((hasDerivAt_id' _).mul_const dd).const_sub tt) (by positivity)
  rw [hder.deriv]
  field_simp
  ring

/-- The quantity 1/S² = (1+x)/(rr·tt) is the sum of the shot-noise term 1/(rr·tt) and the dead-time term dd/tt. -/
theorem inverse_snr_squared_splits_into_two_terms (rr dd tt : ℝ) (hrr : 0 < rr) (hdd : 0 < dd) (htt : 0 < tt) :
    (1 + rr * dd) / (rr * tt) = 1 / (rr * tt) + dd / tt := by
  field_simp

/-- The true rate times the derivative of ln S with respect to the true rate is rr·∂(ln S)/∂rr = (1 − f)/2. -/
theorem rate_times_deriv_log_snr (rr dd tt : ℝ) (hrr : 0 < rr) (hdd : 0 < dd) (htt : 0 < tt) :
    rr * deriv (fun rr ↦ log (rr * tt / (1 + rr * dd)) / 2) rr = (1 - rr * dd / (1 + rr * dd)) / 2 := by
  have hder : HasDerivAt (fun rr ↦ log (rr * tt / (1 + rr * dd)) / 2) _ rr :=
    ((((hasDerivAt_id' _).mul_const tt).fun_div (((hasDerivAt_id' _).mul_const dd).const_add 1) (by positivity)).log (by positivity)).div_const 2
  rw [hder.deriv]
  field_simp

/-- The exposure times the derivative of ln S with respect to the exposure is tt·∂(ln S)/∂tt = 1/2. -/
theorem exposure_times_deriv_log_snr (rr dd tt : ℝ) (hrr : 0 < rr) (hdd : 0 < dd) (htt : 0 < tt) :
    tt * deriv (fun tt ↦ log (rr * tt / (1 + rr * dd)) / 2) tt = 1 / 2 := by
  have hder : HasDerivAt (fun tt ↦ log (rr * tt / (1 + rr * dd)) / 2) _ tt :=
    ((((hasDerivAt_id' _).const_mul rr).div_const (1 + rr * dd)).log (by positivity)).div_const 2
  rw [hder.deriv]
  field_simp

/-- The dead time times the derivative of ln S with respect to the dead time is dd·∂(ln S)/∂dd = −f/2. -/
theorem dead_time_times_deriv_log_snr (rr dd tt : ℝ) (hrr : 0 < rr) (hdd : 0 < dd) (htt : 0 < tt) :
    dd * deriv (fun dd ↦ log (rr * tt / (1 + rr * dd)) / 2) dd = (-(rr * dd / (1 + rr * dd))) / 2 := by
  have hder : HasDerivAt (fun dd ↦ log (rr * tt / (1 + rr * dd)) / 2) _ dd :=
    (((hasDerivAt_const _ (rr * tt)).fun_div (((hasDerivAt_id' _).const_mul rr).const_add 1) (by positivity)).log (by positivity)).div_const 2
  rw [hder.deriv]
  field_simp
  ring

/-- The rate-estimate variances of four diodes, each with true rate rr/4 and dead time dd, add up to rr·(1 + rr·dd/4)/tt. This is the variance expression for one diode with true rate rr and dead time dd/4. -/
theorem four_diodes_variance_eq_quarter_dead_time (rr dd tt : ℝ) (hrr : 0 < rr) (hdd : 0 < dd) (htt : 0 < tt) :
    4 * (rr / 4 * (1 + rr / 4 * dd) / tt) = rr * (1 + rr * dd / 4) / tt := by
  ring

/-- For mm diodes with background bb and load per diode y = (rr+bb)·dd/mm, take the total mean count (rr+bb)·tt/(1+y) and the count variance (rr+bb)·tt/(1+y)³. The squared signal-to-noise ratio, formed as (rr·∂(mean count)/∂rr)² over the count variance, equals rr²·tt/((rr+bb)·(1+y)). -/
theorem snr_squared_with_background_and_several_diodes (rr dd tt bb mm : ℝ) (hrr : 0 < rr) (hdd : 0 < dd) (htt : 0 < tt) (hbb : 0 < bb)
    (hmm : 0 < mm) :
    (rr * deriv (fun rr ↦ (rr + bb) * tt / (1 + (rr + bb) * dd / mm)) rr) ^ 2 / ((rr + bb) * tt / (1 + (rr + bb) * dd / mm) ^ 3) = rr ^ 2 * tt / ((rr + bb) * (1 + (rr + bb) * dd / mm)) := by
  have hder : HasDerivAt (fun rr ↦ (rr + bb) * tt / (1 + (rr + bb) * dd / mm)) _ rr :=
    (((hasDerivAt_id' _).add_const bb).mul_const tt).fun_div (((((hasDerivAt_id' _).add_const bb).mul_const dd).div_const mm).const_add 1) (by positivity)
  rw [hder.deriv]
  field_simp
  ring

/-- For one diode without background, the true rate times the derivative of ln N̄ with respect to the true rate is rr·∂(ln N̄)/∂rr = 1/(1+x). -/
theorem rate_times_deriv_log_mean_count (rr dd tt : ℝ) (hrr : 0 < rr) (hdd : 0 < dd) (htt : 0 < tt) :
    rr * deriv (fun rr ↦ log (rr * tt / (1 + rr * dd))) rr = 1 / (1 + rr * dd) := by
  have hder : HasDerivAt (fun rr ↦ log (rr * tt / (1 + rr * dd))) _ rr :=
    (((hasDerivAt_id' _).mul_const tt).fun_div (((hasDerivAt_id' _).mul_const dd).const_add 1) (by positivity)).log (by positivity)
  rw [hder.deriv]
  field_simp
  ring

end SignalToNoiseRatioOfA
